import Mathlib

/-!
# Etching of a buried oxide channel with second-order surface kinetics

A uniform channel with inert walls, filled with oxide, is etched from one end. The bath holds the etchant concentration cb at the mouth, and the flat oxide front consumes etchant at the molar flux k·(front concentration)². D is the constant diffusivity and N the moles of etchant consumed per volume of oxide removed. The liquid is incompressible, the reaction leaves its volume unchanged, and diffusion is quasi-steady. The etched length L, from mouth to front, is then D(cb − z)/(k z²), where z is the concentration at the front; in the last theorem z is this concentration divided by cb.

In scaled form, lam = k cb L/D is the length, sl the front concentration divided by cb, and taul = k² cb³ t/(N D) the time, with t the etching time.
-/

open Real

namespace EtchingOfABuriedOxideChannel

/-- The derivative of the etched length D(cb − z)/(k z²) with respect to the front concentration z is −D(2cb − z)/(k z³). -/
theorem deriv_etched_length_wrt_front_concentration (cb z D k : ℝ) (hcb : 0 < cb) (hz : 0 < z) (hD : 0 < D) (hk : 0 < k) :
    deriv (fun z ↦ D * (cb - z) / (k * z ^ 2)) z = (-D) * (2 * cb - z) / (k * z ^ 3) := by
  have hder : HasDerivAt (fun z ↦ D * (cb - z) / (k * z ^ 2)) _ z :=
    (((hasDerivAt_id' _).const_sub cb).const_mul D).fun_div (((hasDerivAt_id' _).fun_pow 2).const_mul k) (by positivity)
  rw [hder.deriv]
  field_simp
  ring

/-- The derivative of the etching time with respect to the front concentration z, formed as N/(k z²) times the derivative of the etched length, equals −2 cb N D/(k² z⁵) + N D/(k² z⁴). -/
theorem etching_time_per_front_concentration_change (cb z D k N : ℝ) (hcb : 0 < cb) (hz : 0 < z) (hD : 0 < D) (hk : 0 < k) (hN : 0 < N) :
    N / (k * z ^ 2) * deriv (fun z ↦ D * (cb - z) / (k * z ^ 2)) z = (-2) * cb * N * D / (k ^ 2 * z ^ 5) + N * D / (k ^ 2 * z ^ 4) := by
  have hder : HasDerivAt (fun z ↦ D * (cb - z) / (k * z ^ 2)) _ z :=
    (((hasDerivAt_id' _).const_sub cb).const_mul D).fun_div (((hasDerivAt_id' _).fun_pow 2).const_mul k) (by positivity)
  rw [hder.deriv]
  field_simp
  ring

/-- The scaled front concentration sl = 2/(1 + √(1 + 4 lam)) satisfies the scaled balance of diffusion and surface consumption, lam sl² + sl − 1 = 0. -/
theorem scaled_front_concentration_satisfies_flux_balance (lam sl : ℝ) (hlam : 0 < lam) (esl : sl = 2 / (1 + √(1 + 4 * lam))) :
    lam * sl ^ 2 + sl - 1 = 0 := by
  subst esl
  grind

/-- With sl given by the scaled length lam, the scaled time in terms of the front concentration, 1/(2 sl⁴) − 1/(3 sl³) − 1/6, equals the scaled time in terms of the length, lam/2 + lam²/2 + ((1 + 4 lam)^(3/2) − 1)/12. -/
theorem scaled_time_from_concentration_eq_time_from_length (lam sl taul : ℝ) (hlam : 0 < lam) (esl : sl = 2 / (1 + √(1 + 4 * lam)))
    (etaul : taul = lam / 2 + lam ^ 2 / 2 + ((√(1 + 4 * lam)) ^ 3 - 1) / 12) :
    1 / (2 * sl ^ 4) - 1 / (3 * sl ^ 3) - 1 / 6 = taul := by
  subst etaul esl
  grind

/-- The quasi-steady storage imbalance relative to the etchant flux consumed at the front, in units of cb/N, is (1 − z)/(2 − z). Its derivative with respect to the scaled front concentration z is −1/(2 − z)², for z different from 2. -/
theorem deriv_relative_storage_term (z : ℝ) (hz : 0 < z) (hne : 2 - z ≠ 0) (hne1 : (2 - z) ^ 2 ≠ 0) :
    deriv (fun z ↦ (1 - z) / (2 - z)) z = (-1) / (2 - z) ^ 2 := by
  have hder : HasDerivAt (fun z ↦ (1 - z) / (2 - z)) _ z :=
    ((hasDerivAt_id' _).const_sub 1).fun_div ((hasDerivAt_id' _).const_sub 2) hne
  rw [hder.deriv]
  ring

end EtchingOfABuriedOxideChannel
